import Mathlib

/-!
# Interstitial exposure in a silicon film between two absorbing interfaces

A silicon film lies between a free surface and a buried oxide. Defects at one depth release a dose of interstitials, which diffuse with constant diffusivity, without traps or recombination in the interior. Each interface absorbs them at a rate proportional to the local excess concentration, which starts and ends at zero. The exposure is the time integral of this excess. Multiplied by the diffusivity and divided by dose and film thickness, it is G = (al + u)(1 + be − v)/(1 + al + be).

Here al and be are the sink lengths of the surface and the oxide interface (diffusivity divided by the interface's absorption rate constant), each divided by the film thickness. The smaller and the larger of the observation depth and the release depth, measured from the surface and divided by the thickness, are u and v. The factor e multiplies both al and be.
-/

open Real

namespace InterstitialExposureInASiliconFilm

/-- The derivative of the dimensionless exposure with respect to al at al = 0, divided by the exposure at al = 0, is 1/u − 1/(1 + be). -/
theorem relative_slope_of_exposure_at_zero_surface_sink_length (be u v : ℝ) (hbe : 0 < be) (hu : 0 < u) (hv : 0 < v)
    (hne : (0 + u) * (1 + be - v) / (1 + 0 + be) ≠ 0) (hne1 : 1 + 0 + be ≠ 0) :
    deriv (fun al ↦ (al + u) * (1 + be - v) / (1 + al + be)) 0 / ((0 + u) * (1 + be - v) / (1 + 0 + be)) = 1 / u - 1 / (1 + be) := by
  have hder : HasDerivAt (fun al ↦ (al + u) * (1 + be - v) / (1 + al + be)) _ 0 :=
    (((hasDerivAt_id' _).add_const u).mul_const (1 + be - v)).fun_div (((hasDerivAt_id' _).const_add 1).add_const be) (by positivity)
  rw [hder.deriv]
  grind

/-- The derivative of the dimensionless exposure with respect to be at be = 0, divided by the exposure at be = 0, is 1/(1 − v) − 1/(1 + al). -/
theorem relative_slope_of_exposure_at_zero_oxide_sink_length (al u v : ℝ) (hal : 0 < al) (hu : 0 < u) (hv : 0 < v)
    (hne : (al + u) * (1 + 0 - v) / (1 + al + 0) ≠ 0) (hne1 : 1 + al + 0 ≠ 0)
    (hne2 : 1 - v ≠ 0) :
    deriv (fun be ↦ (al + u) * (1 + be - v) / (1 + al + be)) 0 / ((al + u) * (1 + 0 - v) / (1 + al + 0)) = 1 / (1 - v) - 1 / (1 + al) := by
  have hder : HasDerivAt (fun be ↦ (al + u) * (1 + be - v) / (1 + al + be)) _ 0 :=
    ((((hasDerivAt_id' _).const_add 1).sub_const v).const_mul (al + u)).fun_div ((hasDerivAt_id' _).const_add (1 + al)) (by positivity)
  rw [hder.deriv]
  grind

/-- With the sink lengths e·al and e·be, the derivative of the dimensionless exposure with respect to e at e = 0 is al(1 − u)(1 − v) + be·u·v. -/
theorem slope_of_exposure_in_common_scale_of_sink_lengths_at_zero (al be u v : ℝ) (hal : 0 < al) (hbe : 0 < be) (hu : 0 < u) (hv : 0 < v)
    (hne : 1 + 0 * al + 0 * be ≠ 0) :
    deriv (fun e ↦ (e * al + u) * (1 + e * be - v) / (1 + e * al + e * be)) 0 = al * (1 - u) * (1 - v) + be * u * v := by
  have hder : HasDerivAt (fun e ↦ (e * al + u) * (1 + e * be - v) / (1 + e * al + e * be)) _ 0 :=
    ((((hasDerivAt_id' _).mul_const al).add_const u).fun_mul ((((hasDerivAt_id' _).mul_const be).const_add 1).sub_const v)).fun_div ((((hasDerivAt_id' _).mul_const al).const_add 1).fun_add ((hasDerivAt_id' _).mul_const be)) (by positivity)
  rw [hder.deriv]
  ring

/-- The local exponent of the dimensionless exposure in be, which is be/G times the derivative of G with respect to be, equals be/(1 + be − v) − be/(1 + al + be). -/
theorem local_exponent_of_exposure_in_oxide_sink_length (al be u v G : ℝ) (hal : 0 < al) (hbe : 0 < be) (hu : 0 < u) (hv : 0 < v) (hne : G ≠ 0)
    (hne1 : 1 + be - v ≠ 0) (eG : G = (al + u) * (1 + be - v) / (1 + al + be)) :
    be * deriv (fun be ↦ (al + u) * (1 + be - v) / (1 + al + be)) be / G = be / (1 + be - v) - be / (1 + al + be) := by
  subst eG
  have hder : HasDerivAt (fun be ↦ (al + u) * (1 + be - v) / (1 + al + be)) _ be :=
    ((((hasDerivAt_id' _).const_add 1).sub_const v).const_mul (al + u)).fun_div ((hasDerivAt_id' _).const_add (1 + al)) (by positivity)
  rw [hder.deriv]
  field_simp

end InterstitialExposureInASiliconFilm
